import Mathlib

/-!
# Steady-state chlorine coverage in cyclic etching of tungsten

A model tungsten surface is etched by alternating a chlorine dose with an Ar⁺ ion step. It has Nv sites per unit area; the coverage θ is the fraction holding a chlorine atom. Arriving atoms stick only on empty sites, with probability sv. Each ion removes on average Yv·θ solid atoms, each taking nv chlorine atoms along; chlorine leaves no other way. Fv is the fluence (particles per unit area) delivered since the current step began; derivatives are with respect to it. The coverages at the start of the dose and of the ion step are u and v. Every cycle delivers neutral fluence Fₙ and ion fluence Fᵢ. With a = exp(−sv·Fₙ/Nv) and b = exp(−nv·Yv·Fᵢ/Nv), a dose takes u to 1−a(1−u), and an ion step takes v to b·v. In the periodic steady state, a cycle restores its starting coverage.
-/

open Real

namespace SteadyStateChlorineCoverageInCyclic

/-- The coverage during the dose, θ = 1 − (1 − u)·exp(−sv·Fv/Nv), satisfies the adsorption balance Nv·dθ/dFv = sv·(1 − θ), where Fv is the neutral fluence. -/
theorem dose_coverage_satisfies_adsorption_balance (Fv Nv sv u : ℝ) (hFv : 0 < Fv) (hNv : 0 < Nv) (hsv : 0 < sv) (hu : 0 < u) :
    Nv * deriv (fun Fv ↦ 1 - (1 - u) * exp ((-sv) * Fv / Nv)) Fv = sv * (1 - (1 - (1 - u) * exp ((-sv) * Fv / Nv))) := by
  have hder : HasDerivAt (fun Fv ↦ 1 - (1 - u) * exp ((-sv) * Fv / Nv)) _ Fv :=
    ((((hasDerivAt_id' _).const_mul (-sv)).div_const Nv).exp.const_mul (1 - u)).const_sub 1
  rw [hder.deriv]
  field_simp
  ring

/-- The coverage during the ion step, θ = v·exp(−nv·Yv·Fv/Nv), satisfies the chlorine loss balance Nv·dθ/dFv = −nv·Yv·θ, where Fv is the ion fluence. -/
theorem ion_step_coverage_satisfies_loss_balance (Fv Nv nv Yv v : ℝ) (hFv : 0 < Fv) (hNv : 0 < Nv) (hnv : 0 < nv) (hYv : 0 < Yv)
    (hv : 0 < v) :
    Nv * deriv (fun Fv ↦ v * exp ((-nv) * Yv * Fv / Nv)) Fv = (-nv) * Yv * v * exp ((-nv) * Yv * Fv / Nv) := by
  have hder : HasDerivAt (fun Fv ↦ v * exp ((-nv) * Yv * Fv / Nv)) _ Fv :=
    (((hasDerivAt_id' _).const_mul ((-nv) * Yv)).div_const Nv).exp.const_mul v
  rw [hder.deriv]
  field_simp

/-- For ab ≠ 1, a dose followed by an ion step returns the coverage b(1 − a)/(1 − ab) to itself. -/
theorem steady_coverage_is_fixed_by_one_cycle (a b : ℝ) (ha : 0 < a) (hb : 0 < b) (hne : 1 - a * b ≠ 0) :
    b * (1 - a * (1 - b * (1 - a) / (1 - a * b))) = b * (1 - a) / (1 - a * b) := by
  grind

/-- A dose that starts at the steady coverage b(1 − a)/(1 − ab) ends at the coverage (1 − a)/(1 − ab). -/
theorem steady_coverage_after_dose (a b : ℝ) (ha : 0 < a) (hb : 0 < b) (hne : 1 - a * b ≠ 0) :
    1 - a * (1 - b * (1 - a) / (1 - a * b)) = (1 - a) / (1 - a * b) := by
  field_simp
  ring

/-- One cycle multiplies the deviation of the starting coverage u from the steady value b(1 − a)/(1 − ab) by the factor ab. -/
theorem cycle_multiplies_deviation_from_steady_coverage_by_ab (a b u : ℝ) (ha : 0 < a) (hb : 0 < b) (hu : 0 < u) (hne : 1 - a * b ≠ 0) :
    b * (1 - a * (1 - u)) - b * (1 - a) / (1 - a * b) = a * b * (u - b * (1 - a) / (1 - a * b)) := by
  grind

/-- In the steady state, the coverage after the dose minus the coverage before it is (1 − a)(1 − b)/(1 − ab). -/
theorem steady_coverage_swing (a b : ℝ) (ha : 0 < a) (hb : 0 < b) (hne : 1 - a * b ≠ 0) :
    (1 - a) / (1 - a * b) - b * (1 - a) / (1 - a * b) = (1 - a) * (1 - b) / (1 - a * b) := by
  ring

/-- In the steady state, the fraction of sites that are empty at the start of the dose is (1 − b)/(1 − ab). -/
theorem steady_empty_fraction_before_dose (a b : ℝ) (ha : 0 < a) (hb : 0 < b) (hne : 1 - a * b ≠ 0) :
    1 - b * (1 - a) / (1 - a * b) = (1 - b) / (1 - a * b) := by
  grind

/-- For a ≠ 1 and b ≠ 1, the reciprocal of the steady coverage swing, (1 − ab)/((1 − a)(1 − b)), equals 1/(1 − a) + 1/(1 − b) − 1. -/
theorem reciprocal_swing_splits_into_dose_and_ion_terms (a b : ℝ) (ha : 0 < a) (hb : 0 < b) (hne : (1 - a) * (1 - b) ≠ 0) (hne1 : 1 - a ≠ 0)
    (hne2 : 1 - b ≠ 0) :
    (1 - a * b) / ((1 - a) * (1 - b)) = 1 / (1 - a) + 1 / (1 - b) - 1 := by
  field_simp
  ring

end SteadyStateChlorineCoverageInCyclic
